import Mathlib

/-!
# Exposure sensitivity in oxidative layer etching of titanium nitride

A TiN film is etched in cycles: O₂ oxidises its surface, then oxide is removed. The exposure E is the time integral of the O₂ pressure over one oxidation step.

Logarithmic growth follows dx/dE = κ exp(−x/L), with oxide thickness x, rate coefficient κ and decay length L. Each step starts from bare nitride, and etch depth is proportional to the oxide thickness formed. Here us = κE/L at the wafer centre, dd is the exposure difference, edge minus centre, divided by the centre exposure, and z is the final oxide thickness divided by L.

Parabolic growth follows dx/dE = b/(2x), with coefficient b. Here ys is the oxide thickness before oxidation, Ss = bE, and rs is the fixed oxide thickness removed per cycle, with at least that much present.
-/

open Real

namespace ExposureSensitivityInOxidativeLayerEtching

/-- For logarithmic growth from bare nitride, the derivative of the edge-to-centre etch depth ratio with respect to the relative exposure error dd, taken at dd = 0, is us / ((1 + us) ln(1 + us)). -/
theorem deriv_etch_depth_ratio_logarithmic_growth (us : ℝ) (hus : 0 < us) (hne : log (1 + us) ≠ 0) (hne1 : (1 + us) * log (1 + us) ≠ 0) :
    deriv (fun dd ↦ log (1 + us * (1 + dd)) / log (1 + us)) 0 = us / ((1 + us) * log (1 + us)) := by
  have hder : HasDerivAt (fun dd ↦ log (1 + us * (1 + dd)) / log (1 + us)) _ 0 :=
    (((((hasDerivAt_id' _).const_add 1).const_mul us).const_add 1).log (by positivity)).div_const (log (1 + us))
  rw [hder.deriv]
  field_simp
  ring

/-- The relative sensitivity of the oxide thickness to exposure under logarithmic growth, (1 − exp(−z))/z, has the derivative ((1 + z) exp(−z) − 1)/z² with respect to the scaled thickness z. -/
theorem deriv_logarithmic_sensitivity_wrt_thickness (z : ℝ) (hz : 0 < z) :
    deriv (fun z ↦ (1 - exp (-z)) / z) z = ((1 + z) * exp (-z) - 1) / z ^ 2 := by
  have hder : HasDerivAt (fun z ↦ (1 - exp (-z)) / z) _ z :=
    ((hasDerivAt_id' _).fun_neg.exp.const_sub 1).fun_div (hasDerivAt_id' _) (by positivity)
  rw [hder.deriv]
  ring

/-- For parabolic growth with fixed removal, the derivative of the residual oxide thickness after a cycle with respect to the thickness ys before it is ys / √(ys² + Ss). -/
theorem deriv_residual_oxide_map_parabolic_growth (ys Ss rs : ℝ) (hys : 0 < ys) (hSs : 0 < Ss) (hrs : 0 < rs) :
    deriv (fun ys ↦ √(ys ^ 2 + Ss) - rs) ys = ys / √(ys ^ 2 + Ss) := by
  have hder : HasDerivAt (fun ys ↦ √(ys ^ 2 + Ss) - rs) _ ys :=
    ((((hasDerivAt_id' _).fun_pow 2).add_const Ss).sqrt (by positivity)).sub_const rs
  rw [hder.deriv]
  ring

end ExposureSensitivityInOxidativeLayerEtching
